import Mathlib

/-!
# Multiplicity of hydrogen exchange between neopentane and D₂

Light neopentane, C(CH₃)₄, exchanges hydrogen with initially pure D₂ on a palladium surface, without isotope effects. Each molecule visits the surface at the constant rate k. Surface and gas share one hydrogen pool, unchanged during a visit. On adsorption the molecule loses one hydrogen atom. Then, with probability q, a chain step replaces the atom at one of r other positions, chosen at random, by a pool atom; with probability 1 − q the vacated position is filled from the pool and the molecule leaves. For a chain confined to one methyl group, r = 2. A position is renewed if it ends the visit with an atom taken from the pool during that visit.

Ms is the mean number of positions renewed per visit, rho the number of neopentane molecules per deuterium atom supplied, t the time, phis the mean number of deuterium atoms per neopentane molecule at time t, and fi its equilibrium value.
-/

open Real

namespace MultiplicityOfHydrogenExchangeBetweenNeopentane

/-- If the mean deuterium content of neopentane rises from zero towards 12/(1 + 12 rho) as an exponential with rate constant k Ms/fi, its time derivative is k Ms (1 − rho phis − phis/12). -/
theorem exponential_deuterium_uptake_satisfies_rate_equation (k Ms rho t fi phis : ℝ) (hk : 0 < k) (hMs : 0 < Ms) (hrho : 0 < rho) (ht : 0 < t)
    (efi : fi = 12 / (1 + 12 * rho)) (ephis : phis = fi * (1 - exp ((-k) * Ms * t / fi))) :
    deriv (fun t ↦ 12 / (1 + 12 * rho) * (1 - exp ((-k) * Ms * t / (12 / (1 + 12 * rho))))) t = k * Ms * (1 - rho * phis - phis / 12) := by
  subst ephis efi
  have hder : HasDerivAt (fun t ↦ 12 / (1 + 12 * rho) * (1 - exp ((-k) * Ms * t / (12 / (1 + 12 * rho))))) _ t :=
    ((((hasDerivAt_id' _).const_mul ((-k) * Ms)).div_const (12 / (1 + 12 * rho))).exp.const_sub 1).const_mul (12 / (1 + 12 * rho))
  rw [hder.deriv]
  field_simp
  ring

/-- The mean number of renewed positions per visit, written as 1 + r minus the mean number of original atoms left at the r positions, equals 1 + q/(1 − q + q/r). -/
theorem renewed_positions_from_remaining_original_atoms (q r : ℝ) (hq : 0 < q) (hr : 0 < r) (hne : 1 - q + q / r ≠ 0) :
    1 + r - r * (1 - q) / (1 - q + q / r) = 1 + q / (1 - q + q / r) := by
  grind

/-- The mean number of replacement events per visit, 1/(1 − q), differs from the mean number of renewed positions, 1 + q/(1 − q + q/r), by q²/(r(1 − q)(1 − q + q/r)). -/
theorem replacement_events_minus_renewed_positions (q r : ℝ) (hq : 0 < q) (hr : 0 < r) (hne : 1 - q ≠ 0) (hne1 : 1 - q + q / r ≠ 0)
    (hne2 : r * (1 - q) * (1 - q + q / r) ≠ 0) :
    1 / (1 - q) - 1 - q / (1 - q + q / r) = q ^ 2 / (r * (1 - q) * (1 - q + q / r)) := by
  grind

/-- For a chain confined to one methyl group, the mean number of renewed positions per visit is (2 + q)/(2 − q). The amount by which 1/(1 − q) differs from this number, divided by the number's excess over one, is q/(2(1 − q)). -/
theorem relative_correction_for_one_methyl_group (q : ℝ) (hq : 0 < q) (hne : (2 + q) / (2 - q) - 1 ≠ 0) (hne1 : 1 - q ≠ 0)
    (hne2 : 2 - q ≠ 0) (hne3 : 2 * (1 - q) ≠ 0) :
    (1 / (1 - q) - (2 + q) / (2 - q)) / ((2 + q) / (2 - q) - 1) = q / (2 * (1 - q)) := by
  grind

end MultiplicityOfHydrogenExchangeBetweenNeopentane
